import Mathlib

/-!
# Field work of electron currents on a finite-volume mesh

A finite-volume model of a silicon MOSFET carries electron current along mesh edges. The field work of an edge is its conventional current times the potential drop along it.

For a single edge from node i to node j, current density and diffusivity D are constant and the potential is linear. Here x is the potential drop from i to j divided by the thermal voltage V_T, and r is the electron density at j divided by the density n at i. Field work is in units of q·D·n·A·V_T/l, with elementary charge q, edge length l and dual-face area A.

The mesh has source S, drain D and inner nodes a and b, with potentials q0 (S), q1 (a), q2 (b) and q3 (D). The edge currents are c1 (S→a), c2 (S→b), c3 (a→b), c4 (a→D) and c5 (b→D).
-/

open Real

namespace FieldWorkOfElectronCurrentsOn

/-- For a positive potential drop, the scaled field work of an edge equals a term proportional to the density ratio r minus a term independent of r. -/
theorem edge_field_work_split_by_density_ratio (x r : ℝ) (hx : 0 < x) (hr : 0 < r) (hne : 1 - exp (-x) ≠ 0) (hne1 : exp x - 1 ≠ 0) :
    x ^ 2 * (r - exp (-x)) / (1 - exp (-x)) = r * x ^ 2 / (1 - exp (-x)) - x ^ 2 / (exp x - 1) := by
  simp only [Real.exp_add, Real.exp_sub, Real.exp_neg]
  field_simp

/-- The field work summed over the five edges equals the drain-source potential difference times the current entering the mesh at the drain, plus a residual term for each inner node. Each residual term is the node's potential relative to the source times the net current leaving the node along its edges. -/
theorem total_field_work_eq_drain_term_add_residual_terms (c1 c2 c3 c4 c5 q0 q1 q2 q3 : ℝ) :
    c1 * (q0 - q1) + c2 * (q0 - q2) + c3 * (q1 - q2) + c4 * (q1 - q3) + c5 * (q2 - q3) = (q3 - q0) * ((-c4) - c5) + (q1 - q0) * ((-c1) + c3 + c4) + (q2 - q0) * ((-c2) - c3 + c5) := by
  ring

end FieldWorkOfElectronCurrentsOn
